import Mathlib

/-!
# Start-up of a weakly nonlinear LC oscillator: envelope and sensitivities of the circuit parameters

An oscillator is modelled by parallel inductance L, capacitance C (Cc), conductance G and an element drawing current −g₁v+g₃v³ at voltage v, with g₁>G and g₃>0. Here ss is the growth rate s=(g₁−G)/(2C), ep is ε=2s/ω₀≪1 with ω₀=1/√(LC), and Sa is the saturation amplitude Aₛ=√(4(g₁−G)/(3g₃)).

Write z=v/Aₛ=a·cos θ and z′=−a·sin θ, where av is the normalised amplitude a, th is θ=ω₀t+φ, and primes denote d/d(ω₀t). Averaging gives the envelope A²=Aₛ²/[1+(Aₛ²/A₀²−1)exp(−2st)], where tt is the time t since switch-on and Sb is the initial amplitude A₀.

An added capacitor Cₐ (cx) lowers the oscillation frequency from f₀ (u1) to fₐ (u2), so C=Cₐ/((f₀/fₐ)²−1). The passive tank's squared impedance has full width at half maximum B (bx) in ordinary frequency, so G=2πCB and g₁=2C(s+πB). The excess gain is x=(g₁−G)/G=s/(πB).
-/

open Real

namespace StartUpOfAWeaklyNonlinear

/-- With a′ = εa(1 − 4a²cos²θ) sin²θ and φ′ = ε(1 − 4a²cos²θ) sin θ cos θ, the expression a′ cos θ − a sin θ (1 + φ′) for z′ equals −a sin θ. -/
theorem amplitude_and_phase_rates_satisfy_constraint (th av ep : ℝ) (hav : 0 < av) (hep : 0 < ep) :
    ep * av * (1 - 4 * av ^ 2 * (cos th) ^ 2) * (sin th) ^ 2 * cos th - av * sin th * (1 + ep * (1 - 4 * av ^ 2 * (cos th) ^ 2) * sin th * cos th) = (-av) * sin th := by
  ring

/-- The inverse square of the envelope, 1/A² = [1 + (Aₛ²/A₀² − 1)E]/Aₛ² with E = exp(−2st), equals (1 − E)/Aₛ² + E/A₀². -/
theorem inverse_square_envelope_as_weighted_sum (tt ss Sa Sb : ℝ) (htt : 0 < tt) (hss : 0 < ss) (hSa : 0 < Sa) (hSb : 0 < Sb) :
    (1 + (Sa ^ 2 / Sb ^ 2 - 1) * exp ((-2) * ss * tt)) / Sa ^ 2 = (1 - exp ((-2) * ss * tt)) / Sa ^ 2 + exp ((-2) * ss * tt) / Sb ^ 2 := by
  field_simp
  ring

/-- For C = Cₐ/((f₀/fₐ)² − 1) with f₀ ≠ fₐ, the logarithmic derivative f₀ ∂ln C/∂f₀ at fixed Cₐ and fₐ equals −2[1 + 1/((f₀/fₐ)² − 1)], that is, −2(1 + C/Cₐ). -/
theorem log_sensitivity_of_capacitance_to_oscillation_frequency (cx u1 u2 : ℝ) (hcx : 0 < cx) (hu1 : 0 < u1) (hu2 : 0 < u2) (hne : (u1 / u2) ^ 2 - 1 ≠ 0) :
    u1 * deriv (fun u1 ↦ log (cx / ((u1 / u2) ^ 2 - 1))) u1 = (-2) * (1 + 1 / ((u1 / u2) ^ 2 - 1)) := by
  have hder : HasDerivAt (fun u1 ↦ log (cx / ((u1 / u2) ^ 2 - 1))) _ u1 :=
    ((hasDerivAt_const _ cx).fun_div ((((hasDerivAt_id' _).div_const u2).fun_pow 2).sub_const 1) hne).log (by positivity)
  rw [hder.deriv]
  grind

/-- For g₁ = 2C(s + πB), the logarithmic derivative s ∂ln g₁/∂s at fixed C and B equals x/(1 + x), where x = s/(πB) is the excess gain. -/
theorem log_sensitivity_of_g1_to_growth_rate (ss Cc bx : ℝ) (hss : 0 < ss) (hCc : 0 < Cc) (hbx : 0 < bx) :
    ss * deriv (fun ss ↦ log (2 * Cc * (ss + π * bx))) ss = ss / (π * bx) / (1 + ss / (π * bx)) := by
  have hder : HasDerivAt (fun ss ↦ log (2 * Cc * (ss + π * bx))) _ ss :=
    (((hasDerivAt_id' _).add_const (π * bx)).const_mul (2 * Cc)).log (by positivity)
  rw [hder.deriv]
  field_simp
  ring

/-- For g₁ = 2C(s + πB), the logarithmic derivative B ∂ln g₁/∂B at fixed C and s equals 1/(1 + x), where x = s/(πB) is the excess gain. -/
theorem log_sensitivity_of_g1_to_bandwidth (ss Cc bx : ℝ) (hss : 0 < ss) (hCc : 0 < Cc) (hbx : 0 < bx) :
    bx * deriv (fun bx ↦ log (2 * Cc * (ss + π * bx))) bx = 1 / (1 + ss / (π * bx)) := by
  have hder : HasDerivAt (fun bx ↦ log (2 * Cc * (ss + π * bx))) _ bx :=
    ((((hasDerivAt_id' _).const_mul π).const_add ss).const_mul (2 * Cc)).log (by positivity)
  rw [hder.deriv]
  field_simp
  ring

end StartUpOfAWeaklyNonlinear
